import Mathlib

/-!
# Smooth level count of a cuboid and surface energy of the infinite-barrier electron gas

Independent electrons at zero temperature, two per orbital, fill a cuboid with infinite walls, sides la, lb, lc, volume Vs and surface area Ss. Units are ħ = m = 1, so wave number k means energy k²/2. Orbitals up to k correspond to positive integer points in the ellipsoid with semi-axes k·la/π, k·lb/π, k·lc/π. The Fermi wave number kf is defined by the bulk density n = kf³/(3π²).

These large-box expressions are taken as given: the pressure is kf⁵/(15π²); per area, the walls remove kf²/(8π) states (both spins) below kf and cost the energy kf⁴/(32π) at fixed electron number and volume. For neutrality, each wall stands a distance d outside a uniform positive background of density n, with n·d equal to the electron deficit per area, kf²/(8π). The theorems check algebraic steps with these expressions.
-/

open Real

namespace SmoothLevelCountOfACuboid

/-- One eighth of the ellipsoid's volume, minus the areas of its three coordinate sections, plus the lengths of its three axes, minus 1, with the eighth applying to the whole sum, equals V·k³/(6π²) − S·k²/(16π) + (la + lb + lc)·k/(4π) − 1/8. Here V = la·lb·lc and S = 2(la·lb + lb·lc + lc·la), and this polynomial is the smooth count of orbitals per spin. -/
theorem smooth_level_count_polynomial (k la lb lc : ℝ) (hk : 0 < k) (hla : 0 < la) (hlb : 0 < lb) (hlc : 0 < lc) :
    (4 * π / 3 * (k * la / π) * (k * lb / π) * (k * lc / π) - π * (k / π) ^ 2 * (la * lb + lb * lc + lc * la) + 2 * k * (la + lb + lc) / π - 1) / 8 = la * lb * lc * k ^ 3 / (6 * π ^ 2) - 2 * (la * lb + lb * lc + lc * la) * k ^ 2 / (16 * π) + (la + lb + lc) * k / (4 * π) - 1 / 8 := by
  field_simp
  ring

/-- For N = Vs·kf³/(3π²) electrons, N times the Fermi energy kf²/2, minus the volume term Vs·kf⁵/(15π²) of their summed distances below that energy, equals (3/5)·N·kf²/2. -/
theorem bulk_energy_is_three_fifths_fermi_energy_per_electron (kf Vs : ℝ) (hkf : 0 < kf) (hVs : 0 < Vs) :
    Vs * kf ^ 3 / (3 * π ^ 2) * kf ^ 2 / 2 - Vs * kf ^ 5 / (15 * π ^ 2) = 3 / 5 * Vs * kf ^ 3 / (3 * π ^ 2) * kf ^ 2 / 2 := by
  ring

/-- The Ss·kf²/(8π) electrons displaced by the walls, each placed at the Fermi energy kf²/2, together carry the energy Ss·kf⁴/(16π). -/
theorem energy_of_displaced_electrons_at_fermi_level (kf Ss : ℝ) (hkf : 0 < kf) (hSs : 0 < Ss) :
    Ss * kf ^ 2 / (8 * π) * kf ^ 2 / 2 = Ss * kf ^ 4 / (16 * π) := by
  ring

/-- The electron deficit per area, kf²/(8π), divided by the bulk density kf³/(3π²), equals 3π/(8·kf). This is the neutral distance d between the wall and the edge of the background. -/
theorem neutral_wall_distance (kf : ℝ) (hkf : 0 < kf) :
    kf ^ 2 / (8 * π) / (kf ^ 3 / (3 * π ^ 2)) = 3 * π / (8 * kf) := by
  field_simp

/-- The pressure kf⁵/(15π²) times the neutral wall distance 3π/(8·kf) equals kf⁴/(40π), the work per area done by the gas on the receding wall. -/
theorem pressure_work_over_neutral_wall_distance (kf : ℝ) (hkf : 0 < kf) :
    kf ^ 5 / (15 * π ^ 2) * 3 * π / (8 * kf) = kf ^ 4 / (40 * π) := by
  field_simp
  ring

/-- The wall cost kf⁴/(32π), minus the pressure kf⁵/(15π²) times the neutral wall distance 3π/(8·kf), equals kf⁴/(160π), the surface energy of the model. -/
theorem surface_energy_as_wall_cost_minus_pressure_work (kf : ℝ) (hkf : 0 < kf) :
    kf ^ 4 / (32 * π) - kf ^ 5 / (15 * π ^ 2) * 3 * π / (8 * kf) = kf ^ 4 / (160 * π) := by
  field_simp
  ring

end SmoothLevelCountOfACuboid
